import Mathlib

/-!
# Photoacid conversion and the roughness of a resist edge

A resist edge lies where a cell's acid count crosses a threshold. Each photoacid generator is converted independently by its first Poisson-distributed activating event, giving one acid molecule; none is lost or exchanged. The mean number u of events per generator at the nominal edge is proportional to dose, and the conversion probability is h = 1 − exp(−u). Position across the edge is x (nominal edge: x = 0), and w is the image log slope, d(ln dose)/dx, there.

To first order, edge displacement is acid fluctuation divided by mean acid gradient. With N generators per cell on average, the variance of the edge position is g/(Nw²), where the roughness function g is the acid variance divided by N(u·exp(−u))². Cells consist of independent sites, each holding one generator with probability p, otherwise none. The generator number has Fano factor (variance/mean) 1 − p; p = 1 means fixed loading.
-/

open Real

namespace PhotoacidConversionAndTheRoughnessOf

/-- When the mean number of activating events varies across the edge as u·exp(wx), the derivative of the conversion probability with respect to x at x = 0 is w·u·exp(−u). -/
theorem conversion_gradient_at_edge (u w : ℝ) (hu : 0 < u) (hw : 0 < w) :
    deriv (fun x ↦ 1 - exp ((-u) * exp (w * x))) 0 = w * u * exp (-u) := by
  have hder : HasDerivAt (fun x ↦ 1 - exp ((-u) * exp (w * x))) _ 0 :=
    (((hasDerivAt_id' _).const_mul w).exp.const_mul (-u)).exp.const_sub 1
  rw [hder.deriv]
  simp
  ring

/-- For a site that always holds one generator, the acid variance h(1 − h) divided by (u·dh/du)², assumed nonzero, equals (exp(u) − 1)/u². -/
theorem roughness_function_for_fixed_loading (u : ℝ) (hu : 0 < u) (hne : (u * deriv (fun u ↦ 1 - exp (-u)) u) ^ 2 ≠ 0) :
    (1 - exp (-u)) * exp (-u) / (u * deriv (fun u ↦ 1 - exp (-u)) u) ^ 2 = (exp u - 1) / u ^ 2 := by
  have hder : HasDerivAt (fun u ↦ 1 - exp (-u)) _ u :=
    (hasDerivAt_id' _).fun_neg.exp.const_sub 1
  rw [hder.deriv]
  simp only [Real.exp_add, Real.exp_sub, Real.exp_neg]
  field_simp

/-- For u > 0, the fixed-loading roughness function (exp(u) − 1)/u² has the derivative exp(u)·(u − 2h)/u³ with respect to u, where h = 1 − exp(−u). -/
theorem derivative_of_fixed_loading_roughness_function (u : ℝ) (hu : 0 < u) :
    deriv (fun u ↦ (exp u - 1) / u ^ 2) u = exp u * (u - 2 * (1 - exp (-u))) / u ^ 3 := by
  have hder : HasDerivAt (fun u ↦ (exp u - 1) / u ^ 2) _ u :=
    ((hasDerivAt_id' _).exp.sub_const 1).fun_div ((hasDerivAt_id' _).fun_pow 2) (by positivity)
  rw [hder.deriv]
  simp only [Real.exp_add, Real.exp_sub, Real.exp_neg]
  field_simp
  ring

/-- For a site occupied with probability p, the acid variance per mean generator number, h(1 − ph), divided by (u·exp(−u))² equals the fixed-loading roughness function (exp(u) − 1)/u² plus the Fano factor 1 − p times (exp(u) − 1)²/u². -/
theorem roughness_function_for_partly_occupied_sites (u p : ℝ) (hu : 0 < u) (hp : 0 < p) :
    (1 - exp (-u)) * (1 - p * (1 - exp (-u))) / (u * exp (-u)) ^ 2 = (exp u - 1 + (1 - p) * (exp u - 1) ^ 2) / u ^ 2 := by
  simp only [Real.exp_add, Real.exp_sub, Real.exp_neg]
  field_simp
  ring

end PhotoacidConversionAndTheRoughnessOf
